import Mathlib

/-!
# Heat conduction through a slab with a cosine heat flux at its front face

A laterally unbounded slab of thickness d and constant, isotropic thermal conductivity kap is in a steady state without internal heat generation. The flux entering at the front face, z = 0, has a uniform part and a part q·cos(p·x), with amplitude q and lateral wavenumber p. The back face, z = d, loses heat to a coolant of uniform temperature with heat transfer coefficient g. After the temperature due to the uniform flux is subtracted, the remaining temperature above the coolant is a z-dependent amplitude times cos(p·x).

In dimensionless form, u = p·d and b = g·d/kap. The amplitude at the back face is then (q·d/kap)/(u·sinh u + b·cosh u).
-/

open Real

namespace HeatConductionThroughASlabWith

/-- For the stated temperature amplitude as a function of depth z, the conductive flux amplitude at the front face, −kap times the z-derivative at z = 0, equals the imposed amplitude q. -/
theorem front_face_flux_amplitude_eq_q (p kap d q g : ℝ) (hp : 0 < p) (hkap : 0 < kap) (hd : 0 < d) (hq : 0 < q) (hg : 0 < g) :
    (-kap) * deriv (fun z ↦ q * (cosh (p * (d - z)) + g / (kap * p) * sinh (p * (d - z))) / (kap * p * sinh (p * d) + g * cosh (p * d))) 0 = q := by
  have hder : HasDerivAt (fun z ↦ q * (cosh (p * (d - z)) + g / (kap * p) * sinh (p * (d - z))) / (kap * p * sinh (p * d) + g * cosh (p * d))) _ 0 :=
    (((((hasDerivAt_id' _).const_sub d).const_mul p).cosh.fun_add ((((hasDerivAt_id' _).const_sub d).const_mul p).sinh.const_mul (g / (kap * p)))).const_mul q).div_const (kap * p * sinh (p * d) + g * cosh (p * d))
  rw [hder.deriv]
  field_simp
  ring

/-- The derivative with respect to u of the dimensionless denominator of the back-face amplitude, u·sinh u + b·cosh u, is (1 + b)·sinh u + u·cosh u. -/
theorem deriv_back_face_amplitude_denominator (u b : ℝ) (hu : 0 < u) (hb : 0 < b) :
    deriv (fun u ↦ u * sinh u + b * cosh u) u = (1 + b) * sinh u + u * cosh u := by
  have hder : HasDerivAt (fun u ↦ u * sinh u + b * cosh u) _ u :=
    ((hasDerivAt_id' _).fun_mul (hasDerivAt_id' _).sinh).fun_add ((hasDerivAt_id' _).cosh.const_mul b)
  rw [hder.deriv]
  ring

end HeatConductionThroughASlabWith
